import Mathlib

/-!
# Amplitude and frequency in a beam with cubic stiffness

A beam clamped at both ends stretches when it bends, which adds a cubic term to its restoring force. One vibration mode is described by the displacement xx of the beam's midpoint, with restoring force kl·xx + kc·xx³ directed towards the rest position. Here kl is the linear stiffness and kc the cubic stiffness, both positive. A1 is the peak displacement of the undisturbed vibration, and al is a fractional change of it, so that the changed peak displacement is A1·(1 + al). The frequency formula is a premise, valid for weak nonlinearity: at peak displacement A, the frequency lies above its small-amplitude value by the fraction 3·kc·A²/(8·kl).
-/

open Real

namespace AmplitudeAndFrequencyInABeam

/-- The potential energy at the peak displacement A1 minus that at the displacement xx equals the difference for the linear force alone times the factor 1 + kc·(A1² + xx²)/(2·kl). -/
theorem potential_energy_difference_factored (A1 kl kc xx : ℝ) (hA1 : 0 < A1) (hkl : 0 < kl) (hkc : 0 < kc) (hxx : 0 < xx) :
    kl * (A1 ^ 2 - xx ^ 2) / 2 + kc * (A1 ^ 4 - xx ^ 4) / 4 = kl * (A1 ^ 2 - xx ^ 2) / 2 * (1 + kc * (A1 ^ 2 + xx ^ 2) / (2 * kl)) := by
  field_simp
  ring

/-- The derivative of the fractional frequency shift with respect to the fractional amplitude change al, taken at al = 0, is 3·kc·A1²/(4·kl). -/
theorem deriv_frequency_shift_wrt_fractional_amplitude (A1 kl kc : ℝ) (hA1 : 0 < A1) (hkl : 0 < kl) (hkc : 0 < kc) :
    deriv (fun al ↦ 3 * kc * (A1 * (1 + al)) ^ 2 / (8 * kl)) 0 = 3 * kc * A1 ^ 2 / (4 * kl) := by
  have hder : HasDerivAt (fun al ↦ 3 * kc * (A1 * (1 + al)) ^ 2 / (8 * kl)) _ 0 :=
    (((((hasDerivAt_id' _).const_add 1).const_mul A1).fun_pow 2).const_mul (3 * kc)).div_const (8 * kl)
  rw [hder.deriv]
  ring

end AmplitudeAndFrequencyInABeam
